import Mathlib

/-!
# Escape probability and mean excursion time of a defect around a spherical cluster

A defect diffuses in three dimensions around a spherical cluster, with constant, isotropic diffusivity D and without drift. Its walk ends when it first reaches either the capture radius R of the cluster or a larger outer sphere of radius L, both measured from the cluster's centre. The cluster emits the defect at the distance a outside the capture sphere, so at R + a from the centre.

For a defect that starts at the distance r from the centre, the probability of reaching L before R is h(r) = L (r − R) / (r (L − R)). The mean time until it reaches either sphere is T(r) = (r − R)(L − r)(r + R + L) / (6 D r).
-/

open Real

namespace EscapeProbabilityAndMeanExcursionTime

/-- The formula for the probability h of reaching the outer sphere first gives 0 for a defect that starts at the capture radius. -/
theorem outer_sphere_probability_at_capture_radius_eq_zero (R L : ℝ) (hR : 0 < R) (hL : 0 < L) (hne : R * (L - R) ≠ 0) :
    L * (R - R) / (R * (L - R)) = 0 := by
  ring

/-- The formula for the probability h of reaching the outer sphere first gives 1 for a defect that starts on the outer sphere. -/
theorem outer_sphere_probability_at_outer_radius_eq_one (R L : ℝ) (hR : 0 < R) (hL : 0 < L) (hne : L * (L - R) ≠ 0) :
    L * (L - R) / (L * (L - R)) = 1 := by
  grind

/-- The formula for the mean time T gives 0 for a defect that starts at the capture radius. -/
theorem mean_time_at_capture_radius_eq_zero (R L D : ℝ) (hR : 0 < R) (hL : 0 < L) (hD : 0 < D) :
    (R - R) * (L - R) * (R + R + L) / (6 * D * R) = 0 := by
  ring

/-- The formula for the mean time T gives 0 for a defect that starts on the outer sphere. -/
theorem mean_time_at_outer_radius_eq_zero (R L D : ℝ) (hR : 0 < R) (hL : 0 < L) (hD : 0 < D) :
    (L - R) * (L - L) * (L + R + L) / (6 * D * L) = 0 := by
  ring

/-- At the emission distance R + a, the formula for the mean time T becomes a (L − R − a)(L + 2R + a) / (6 D (R + a)). -/
theorem mean_time_at_emission_distance (R a L D : ℝ) (hR : 0 < R) (ha : 0 < a) (hL : 0 < L) (hD : 0 < D) :
    (R + a - R) * (L - (R + a)) * (R + a + R + L) / (6 * D * (R + a)) = a * (L - R - a) * (L + 2 * R + a) / (6 * D * (R + a)) := by
  ring

end EscapeProbabilityAndMeanExcursionTime
